import Mathlib

/-!
# The resonant factor of the scattering matrix below a threshold with one closed channel

An electron scatters from a singly charged ion at energy E = E_c − Ry/ν², just below the threshold E_c of a single closed channel c; Ry is the Rydberg energy. Outside a finite radius only the Coulomb attraction acts. The unitary, symmetric matrix χ connects all channels before any condition at infinity is imposed on the closed one. Removing the growing part of the closed-channel wave gives the scattering matrix between open channels,

S_ij = χ_ij + χ_ic χ_cj u, with resonant factor u = −1/(q − 1/z).

Here q = χ_cc is the closed-channel element of χ, and z = exp(2πiν) is the phase factor, which passes through 1 and −1 in every cycle of ν. Physically q and z are complex, with |q| < 1 and |z| = 1; the theorems are algebraic identities in which the variables q and z are positive real numbers.
-/

open Real

namespace TheResonantFactorOfTheScattering

/-- For positive real q and z with q − 1/z ≠ 0 and 1 − qz ≠ 0, the resonant factor −1/(q − 1/z) equals z/(1 − qz). -/
theorem resonant_factor_eq_z_div_one_sub_qz (q z : ℝ) (hq : 0 < q) (hz : 0 < z) (hne : q - 1 / z ≠ 0) (hne1 : 1 - q * z ≠ 0) :
    (-1) / (q - 1 / z) = z / (1 - q * z) := by
  grind

/-- For positive real q ≠ 1, the resonant factor at z = 1 minus its value at z = −1, which is 1/(1 − q) + 1/(1 + q), equals 2/(1 − q²). -/
theorem resonant_factor_difference_at_opposite_phases (q : ℝ) (hq : 0 < q) (hne : 1 - q ≠ 0) (hne1 : 1 - q ^ 2 ≠ 0) :
    1 / (1 - q) + 1 / (1 + q) = 2 / (1 - q ^ 2) := by
  field_simp
  ring

end TheResonantFactorOfTheScattering
